import Mathlib

/-!
# Diffusion of adatoms across a periodic staircase with three sites per period

A dilute adatom hops over a stepped surface. Normal to the steps, the surface is a periodic row of sites 0, 1, 2 with spacing d, measured in projection on the terrace plane. Site i has adatom energy Eᵢ in units of k_BT, forward hop rate kᵢ to the next site and backward hop rate bᵢ to the preceding one. Detailed balance fixes bᵢ through the bond conductances gᵢ = kᵢ exp(−Eᵢ), where bond i leads from site i to the next site. Rs is the sum of the resistances 1/gᵢ over one period.

In a stretched coordinate, bond i has length C3/gᵢ. The constant C3 = 3d/Rs keeps the length of a period at 3d. The long-time diffusion coefficient is D = (3d)²/(Z·Rs), where Z is the sum of exp(−Eᵢ) over one period. In the uniform case, x is the common forward hop rate.
-/

open Real

namespace DiffusionOfAdatomsAcrossAPeriodic

/-- At site 0, forward and backward hops contribute equal and opposite mean velocities in the stretched coordinate. -/
theorem no_drift_in_stretched_coordinate_at_site_0 (E0 E1 E2 k0 k1 k2 d g0 g1 g2 Rs C3 b0 : ℝ) (hk0 : 0 < k0) (hk1 : 0 < k1) (hk2 : 0 < k2)
    (hd : 0 < d) (eg0 : g0 = k0 * exp (-E0)) (eg1 : g1 = k1 * exp (-E1))
    (eg2 : g2 = k2 * exp (-E2)) (eRs : Rs = 1 / g0 + 1 / g1 + 1 / g2) (eC3 : C3 = 3 * d / Rs)
    (eb0 : b0 = g2 * exp E0) :
    k0 * C3 / g0 = b0 * C3 / g2 := by
  subst eb0 eC3 eRs eg2 eg1 eg0
  simp only [Real.exp_add, Real.exp_sub, Real.exp_neg]
  field_simp

/-- At site 1, forward and backward hops contribute equal and opposite mean velocities in the stretched coordinate. -/
theorem no_drift_in_stretched_coordinate_at_site_1 (E0 E1 E2 k0 k1 k2 d g0 g1 g2 Rs C3 b1 : ℝ) (hk0 : 0 < k0) (hk1 : 0 < k1) (hk2 : 0 < k2)
    (hd : 0 < d) (eg0 : g0 = k0 * exp (-E0)) (eg1 : g1 = k1 * exp (-E1))
    (eg2 : g2 = k2 * exp (-E2)) (eRs : Rs = 1 / g0 + 1 / g1 + 1 / g2) (eC3 : C3 = 3 * d / Rs)
    (eb1 : b1 = g0 * exp E1) :
    k1 * C3 / g1 = b1 * C3 / g0 := by
  subst eb1 eC3 eRs eg2 eg1 eg0
  simp only [Real.exp_add, Real.exp_sub, Real.exp_neg]
  field_simp

/-- At site 2, forward and backward hops contribute equal and opposite mean velocities in the stretched coordinate. -/
theorem no_drift_in_stretched_coordinate_at_site_2 (E0 E1 E2 k0 k1 k2 d g0 g1 g2 Rs C3 b2 : ℝ) (hk0 : 0 < k0) (hk1 : 0 < k1) (hk2 : 0 < k2)
    (hd : 0 < d) (eg0 : g0 = k0 * exp (-E0)) (eg1 : g1 = k1 * exp (-E1))
    (eg2 : g2 = k2 * exp (-E2)) (eRs : Rs = 1 / g0 + 1 / g1 + 1 / g2) (eC3 : C3 = 3 * d / Rs)
    (eb2 : b2 = g1 * exp E2) :
    k2 * C3 / g2 = b2 * C3 / g1 := by
  subst eb2 eC3 eRs eg2 eg1 eg0
  simp only [Real.exp_add, Real.exp_sub, Real.exp_neg]
  field_simp

/-- If all three site energies are zero and all forward hop rates equal x, the formula for the diffusion coefficient gives d²x. -/
theorem diffusion_coefficient_of_uniform_row (d x : ℝ) (hd : 0 < d) (hx : 0 < x) :
    (3 * d) ^ 2 / ((exp (-0) + exp (-0) + exp (-0)) * (1 / (x * exp (-0)) + 1 / (x * exp (-0)) + 1 / (x * exp (-0)))) = d ^ 2 * x := by
  field_simp
  ring

end DiffusionOfAdatomsAcrossAPeriodic
